import Mathlib

/-!
# The SU(N) Kondo Fermi liquid: thermopower and Wilson ratio

An SU(N) Kondo impurity with n = N flavours is fully screened; ħ = k_B = 1. Quasiparticles have phase shift δ₀+αε−φ·(number of excess quasiparticles of other flavours) at energy ε; ν is the band's density of states per flavour. Here d = δ₀, a = α, x = ε, p = φν, and g0 = γ = πNα/3 is the impurity's heat capacity coefficient. Its charge and flavour responses are χ_c = (α−(N−1)φν)/π and χ_f = (α+φν)/π. The Wilson ratio is R = π²Nχ_f/(3γ). A dilute alloy has transport weight W = 1/sin²(δ₀+αε).

In the boson description, the impurity delays the N−1 flavour bosons by the time td and the charge boson by u (zero for frozen charge). In the wave theorem alone, u is time, x is position, and a sets the example velocity profile v(x) = 1/(1+a/(1+x²)), with bulk velocity 1.
-/

open Real

namespace TheSuNKondoFermiLiquid

/-- For sin δ₀ ≠ 0, the alloy's transport weight W(ε) = 1/sin²(δ₀ + αε) has logarithmic derivative W′(0)/W(0) = −2α cot δ₀ at the Fermi level. -/
theorem alloy_weight_log_derivative (a d : ℝ) (ha : 0 < a) (hd : 0 < d) (hne : (sin (d + a * 0)) ^ 2 ≠ 0) (hne1 : sin d ≠ 0) :
    deriv (fun x ↦ 1 / (sin (d + a * x)) ^ 2) 0 * (sin d) ^ 2 = (-2) * a * cos d / sin d := by
  have hder : HasDerivAt (fun x ↦ 1 / (sin (d + a * x)) ^ 2) _ 0 :=
    (hasDerivAt_const _ 1).fun_div ((((hasDerivAt_id' _).const_mul a).const_add d).sin.fun_pow 2) (by positivity)
  rw [hder.deriv]
  grind

/-- Substituting α = 3γ/(πN) turns 2π²α/3, the factor multiplying (T/e) cot δ₀ in the alloy's thermopower, into 2πγ/N. -/
theorem thermopower_prefactor_from_heat_capacity (g0 n : ℝ) (hg0 : 0 < g0) (hn : 0 < n) :
    2 * π ^ 2 * (3 * g0 / (π * n)) / 3 = 2 * π * g0 / n := by
  field_simp

/-- The wave Θ = sin(u − x − a arctan x) satisfies the chiral equation of motion ∂Θ/∂u = −v(x) ∂Θ/∂x for the velocity profile v(x) = 1/(1 + a/(1 + x²)). -/
theorem example_flavour_wave_solves_chiral_equation (x u a : ℝ) (hu : 0 < u) (ha : 0 < a) (hne : 1 + a / (1 + x ^ 2) ≠ 0)
    (hne1 : 1 + x ^ 2 ≠ 0) :
    deriv (fun u ↦ sin (u - x - a * arctan x)) u = (-deriv (fun x ↦ sin (u - x - a * arctan x)) x) / (1 + a / (1 + x ^ 2)) := by
  have hder1 : HasDerivAt (fun u ↦ sin (u - x - a * arctan x)) _ u :=
    (((hasDerivAt_id' _).sub_const x).sub_const (a * arctan x)).sin
  have hder2 : HasDerivAt (fun x ↦ sin (u - x - a * arctan x)) _ x :=
    (((hasDerivAt_id' _).const_sub u).fun_sub ((hasDerivAt_id' _).arctan.const_mul a)).sin
  rw [hder1.deriv, hder2.deriv]
  field_simp
  ring

/-- For positive α and φν, the quasiparticle Wilson ratio (α + φν)/α equals N/(N − 1 + χ_c/χ_f), where χ_c/χ_f = (α − (N − 1)φν)/(α + φν). -/
theorem quasiparticle_wilson_ratio_from_response_ratio (a p n : ℝ) (ha : 0 < a) (hp : 0 < p) (hn : 0 < n)
    (hne : n - 1 + (a - (n - 1) * p) / (a + p) ≠ 0) :
    (a + p) / a = n / (n - 1 + (a - (n - 1) * p) / (a + p)) := by
  grind

/-- For positive charge delay u and flavour delay td, inserting χ_f = td/(2π) and γ = π(u + (N − 1)td)/6 into the Wilson ratio π²Nχ_f/(3γ) gives N/(N − 1 + u/td). -/
theorem boson_wilson_ratio_from_delay_ratio (u td n : ℝ) (hu : 0 < u) (htd : 0 < td) (hn : 0 < n)
    (hne : 3 * π * (u + (n - 1) * td) / 6 ≠ 0) (hne1 : n - 1 + u / td ≠ 0) :
    π ^ 2 * n * (td / (2 * π)) / (3 * π * (u + (n - 1) * td) / 6) = n / (n - 1 + u / td) := by
  field_simp
  ring

end TheSuNKondoFermiLiquid
